import Mathlib

/-!
# Compensation and screening length of weakly compensated Si:P from two energies

In a model of weakly compensated Si:P, K is the ratio of acceptor to donor density. Es is the hopping activation energy and Vs the rms long-range potential energy. The energy unit e_D is the Coulomb energy of two elementary charges in the crystal at the distance r_D, the radius of a sphere holding one donor on average. The premises are Es = ms·e_D − zs·Vs, Vs = ws·e_D·K^(1/4) and a screening length proportional to r_D·K^(−1/2). Here ms is the Fermi level, counted from the isolated donor level, in units of e_D; zs is the percolation level of the potential energy in units of Vs; ws is the dimensionless coefficient in Vs. Where the donor density is taken as known, Es stands for the activation energy divided by e_D.
-/

open Real

namespace CompensationAndScreeningLengthOfWeakly

/-- The logarithm of the compensation K inferred from the two energies has the derivative 4·Es/(Vs·(Es + zs·Vs)) with respect to the rms potential energy Vs, at fixed activation energy. -/
theorem deriv_log_compensation_wrt_rms_potential (Es Vs zs ws ms : ℝ) (hEs : 0 < Es) (hVs : 0 < Vs) (hzs : 0 < zs) (hws : 0 < ws)
    (hms : 0 < ms) :
    deriv (fun Vs ↦ 4 * log (ms * Vs / (ws * (Es + zs * Vs)))) Vs = 4 * Es / (Vs * (Es + zs * Vs)) := by
  have hder : HasDerivAt (fun Vs ↦ 4 * log (ms * Vs / (ws * (Es + zs * Vs)))) _ Vs :=
    ((((hasDerivAt_id' _).const_mul ms).fun_div ((((hasDerivAt_id' _).const_mul zs).const_add Es).const_mul ws) (by positivity)).log (by positivity)).const_mul 4
  rw [hder.deriv]
  field_simp
  ring

/-- The logarithm of the compensation K inferred from the two energies has the derivative −4/(Es + zs·Vs) with respect to the activation energy Es, at fixed rms potential energy. -/
theorem deriv_log_compensation_wrt_activation_energy (Es Vs zs ws ms : ℝ) (hEs : 0 < Es) (hVs : 0 < Vs) (hzs : 0 < zs) (hws : 0 < ws)
    (hms : 0 < ms) :
    deriv (fun Es ↦ 4 * log (ms * Vs / (ws * (Es + zs * Vs)))) Es = (-4) / (Es + zs * Vs) := by
  have hder : HasDerivAt (fun Es ↦ 4 * log (ms * Vs / (ws * (Es + zs * Vs)))) _ Es :=
    (((hasDerivAt_const _ (ms * Vs)).fun_div (((hasDerivAt_id' _).add_const (zs * Vs)).const_mul ws) (by positivity)).log (by positivity)).const_mul 4
  rw [hder.deriv]
  field_simp
  ring

/-- When K is inferred from the activation energy at a known donor density, the derivative of ln K with respect to Es, the activation energy in units of e_D, is −4/(ms − Es). -/
theorem deriv_log_compensation_at_known_donor_density (Es zs ws ms : ℝ) (hEs : 0 < Es) (hzs : 0 < zs) (hws : 0 < ws) (hms : 0 < ms)
    (hne : ms - Es ≠ 0) :
    deriv (fun Es ↦ 4 * log ((ms - Es) / (zs * ws))) Es = (-4) / (ms - Es) := by
  have hder : HasDerivAt (fun Es ↦ 4 * log ((ms - Es) / (zs * ws))) _ Es :=
    ((((hasDerivAt_id' _).const_sub ms).div_const (zs * ws)).log (by positivity)).const_mul 4
  rw [hder.deriv]
  field_simp

/-- For a screening length proportional to (Es + zs·Vs)/Vs², the derivative of its logarithm with respect to the rms potential energy Vs, at fixed activation energy, is zs/(Es + zs·Vs) − 2/Vs. -/
theorem deriv_log_screening_length_wrt_rms_potential (Es Vs zs : ℝ) (hEs : 0 < Es) (hVs : 0 < Vs) (hzs : 0 < zs) :
    deriv (fun Vs ↦ log ((Es + zs * Vs) / Vs ^ 2)) Vs = zs / (Es + zs * Vs) - 2 / Vs := by
  have hder : HasDerivAt (fun Vs ↦ log ((Es + zs * Vs) / Vs ^ 2)) _ Vs :=
    ((((hasDerivAt_id' _).const_mul zs).const_add Es).fun_div ((hasDerivAt_id' _).fun_pow 2) (by positivity)).log (by positivity)
  rw [hder.deriv]
  field_simp
  ring

end CompensationAndScreeningLengthOfWeakly
